import Mathlib

/-!
# Depth of a tunnel-oxide trap in a floating-gate cell with a moving surface potential

A trap in a floating-gate cell's tunnel oxide (uniform field) exchanges electrons with the channel in equilibrium; the stored charge Qf is fixed. Cg, Co, Cp are the floating gate's capacitances to control gate, channel and ground, CT their sum; bs = Co/CT. vf is the floating gate's flat-band voltage, vo the oxide voltage, ps the surface potential ψ (in the last theorem, its step between two readings). u = qψ/kT, kk = (intrinsic density/acceptor density)², and vo ∝ f(u), where f² has inversion part kk·exp(u). mq = 1 + dvo/dψ.

The relative depth xi is the trap's distance from the channel over the oxide thickness. It is inferred from the bias dependence of r, the capture-to-emission time ratio; assuming ψ pinned gives an apparent depth. lv = (kT/q)·ln(r₁/r₂), and gv is Cg/CT times the control-gate voltage step from reading 1 to 2.
-/

open Real

namespace DepthOfATunnelOxideTrap

/-- With the floating gate at vf + ps + vo and the control gate at ((1 − Co/CT)·(vf + ps) − Qf/CT + vo)·CT/Cg, the charges on the three capacitances add up to the stored charge Qf. The capacitances, vf, ps, vo and Qf are taken positive. -/
theorem control_gate_voltage_satisfies_charge_balance (Cg Co Cp ps vo vf Qf CT : ℝ) (hCg : 0 < Cg) (hCo : 0 < Co) (hCp : 0 < Cp) (hps : 0 < ps)
    (hvo : 0 < vo) (hvf : 0 < vf) (hQf : 0 < Qf) (eCT : CT = Cg + Co + Cp) :
    Cg * (vf + ps + vo - ((1 - Co / CT) * (vf + ps) - Qf / CT + vo) * CT / Cg) + Co * vo + Cp * (vf + ps + vo) = Qf := by
  subst eCT
  field_simp
  ring

/-- For positive u and kk, the function √(kk·exp u), which is f(u) with only the inversion part kept, has a derivative with respect to u equal to half its value. -/
theorem inversion_term_derivative_is_half_its_value (u kk : ℝ) (hu : 0 < u) (hkk : 0 < kk) :
    deriv (fun u ↦ √(kk * exp u)) u = √(kk * exp u) / 2 := by
  have hder : HasDerivAt (fun u ↦ √(kk * exp u)) _ u :=
    ((hasDerivAt_id' _).exp.const_mul kk).sqrt (by positivity)
  rw [hder.deriv]
  grind

/-- The apparent relative depth (1 + (mq − 1)·xi)/(mq − bs) minus the true relative depth xi equals (1 − (1 − bs)·xi)/(mq − bs), for positive bs, xi and mq with mq ≠ bs. -/
theorem apparent_minus_true_relative_depth (bs xi mq : ℝ) (hbs : 0 < bs) (hxi : 0 < xi) (hmq : 0 < mq) (hne : mq - bs ≠ 0) :
    (1 + (mq - 1) * xi) / (mq - bs) - xi = (1 - (1 - bs) * xi) / (mq - bs) := by
  field_simp
  ring

/-- At fixed lv, gv and bs, the relative depth from two readings, xi = (lv − ps)/(gv − (1 − bs)·ps), has derivative −(1 − (1 − bs)·xi)/(gv − (1 − bs)·ps) with respect to the surface-potential step ps. Here ps, lv, bs and gv are positive and the denominator is nonzero. -/
theorem extracted_depth_derivative_in_surface_potential_step (ps lv bs gv : ℝ) (hps : 0 < ps) (hlv : 0 < lv) (hbs : 0 < bs) (hgv : 0 < gv)
    (hne : gv - (1 - bs) * ps ≠ 0) :
    deriv (fun ps ↦ (lv - ps) / (gv - (1 - bs) * ps)) ps = (-(1 - (1 - bs) * (lv - ps) / (gv - (1 - bs) * ps))) / (gv - (1 - bs) * ps) := by
  have hder : HasDerivAt (fun ps ↦ (lv - ps) / (gv - (1 - bs) * ps)) _ ps :=
    ((hasDerivAt_id' _).const_sub lv).fun_div (((hasDerivAt_id' _).const_mul (1 - bs)).const_sub gv) hne
  rw [hder.deriv]
  field_simp
  ring

end DepthOfATunnelOxideTrap
